import Mathlib

/-!
# Sintering stress of a porous layer under an applied pressure

A porous layer of total volume Vt and constant solid volume Vs has relative density Vs/Vt, also written q or y. Its surface energy is g·Vs·s, with g the constant surface energy per area and s the internal surface per solid volume, which depends on density alone; grain-boundary energy is neglected. The sintering stress is the derivative of this energy with respect to Vt. Spheres of radius Rs have s = 3/Rs; a flake is a disc of face diameter d and thickness t. On the assumed linear path, s falls linearly with density from 3/Rs at the initial density r0 to zero at density 1. S = 3g/(Rs(1 − r0)) is this path's sintering stress at full density, and P is the applied pressure. The relative rate of densification is assumed to be P + S·y² divided by a viscosity.
-/

open Real

namespace SinteringStressOfAPorousLayer

/-- The area of the two faces and the rim of a disc, divided by its volume, is 2/t + 4/d. -/
theorem disc_surface_per_volume (d t : ℝ) (hd : 0 < d) (ht : 0 < t) :
    (2 * π * d ^ 2 / 4 + π * d * t) / (π * d ^ 2 * t / 4) = 2 / t + 4 / d := by
  field_simp

/-- The radius 3/(2/t + 4/d) of the sphere with the same surface per volume as the disc equals 3dt/(2(d + 2t)). -/
theorem disc_equivalent_sphere_radius (d t : ℝ) (hd : 0 < d) (ht : 0 < t) :
    3 / (2 / t + 4 / d) = 3 * d * t / (2 * (d + 2 * t)) := by
  field_simp
  ring

/-- For the particular example s(y) = exp(−3y), the derivative of the surface energy with respect to the total volume equals −g·y²·ds/dy at the density y = Vs/Vt. -/
theorem sintering_stress_formula_for_exponential_path (g Vs Vt : ℝ) (hg : 0 < g) (hVs : 0 < Vs) (hVt : 0 < Vt) :
    deriv (fun Vt ↦ g * Vs * exp ((-3) * Vs / Vt)) Vt = (-g) * (Vs / Vt) ^ 2 * deriv (fun y ↦ exp ((-3) * y)) (Vs / Vt) := by
  have hder1 : HasDerivAt (fun Vt ↦ g * Vs * exp ((-3) * Vs / Vt)) _ Vt :=
    ((hasDerivAt_const _ ((-3) * Vs)).fun_div (hasDerivAt_id' _) (by positivity)).exp.const_mul (g * Vs)
  have hder2 : HasDerivAt (fun y ↦ exp ((-3) * y)) _ (Vs / Vt) :=
    ((hasDerivAt_id' _).const_mul (-3)).exp
  rw [hder1.deriv, hder2.deriv]
  ring

/-- On the linear path, the derivative of the surface energy with respect to the total volume is 3g·(Vs/Vt)²/(Rs(1 − r0)). -/
theorem sintering_stress_on_linear_path (g Vs Vt Rs r0 : ℝ) (hg : 0 < g) (hVs : 0 < Vs) (hVt : 0 < Vt) (hRs : 0 < Rs)
    (hr0 : 0 < r0) (hne : 1 - r0 ≠ 0) (hne1 : Rs * (1 - r0) ≠ 0) :
    deriv (fun Vt ↦ g * Vs * 3 / Rs * (1 - Vs / Vt) / (1 - r0)) Vt = 3 * g * (Vs / Vt) ^ 2 / (Rs * (1 - r0)) := by
  have hder : HasDerivAt (fun Vt ↦ g * Vs * 3 / Rs * (1 - Vs / Vt) / (1 - r0)) _ Vt :=
    ((((hasDerivAt_const _ Vs).fun_div (hasDerivAt_id' _) (by positivity)).const_sub 1).const_mul (g * Vs * 3 / Rs)).div_const (1 - r0)
  rw [hder.deriv]
  field_simp
  ring

/-- On the linear path at a density q ≠ 1, the surface per solid volume divided by the pore volume per solid volume, 1/q − 1, equals 3q/(Rs(1 − r0)). -/
theorem pore_surface_per_pore_volume_on_linear_path (Rs q r0 : ℝ) (hRs : 0 < Rs) (hq : 0 < q) (hr0 : 0 < r0) (hne : 1 / q - 1 ≠ 0)
    (hne1 : 1 - r0 ≠ 0) (hne2 : Rs * (1 - r0) ≠ 0) :
    3 / Rs * (1 - q) / (1 - r0) / (1 / q - 1) = 3 * q / (Rs * (1 - r0)) := by
  grind

/-- For positive y, P and S, the derivative of ln(y²/(P + S·y²))/(2P) with respect to the density y is 1/(y(P + S·y²)), the integrand of the densification time under pressure divided by the viscosity. -/
theorem antiderivative_for_densification_time_under_pressure (y P S : ℝ) (hy : 0 < y) (hP : 0 < P) (hS : 0 < S) :
    deriv (fun y ↦ log (y ^ 2 / (P + S * y ^ 2)) / (2 * P)) y = 1 / (y * (P + S * y ^ 2)) := by
  have hder : HasDerivAt (fun y ↦ log (y ^ 2 / (P + S * y ^ 2)) / (2 * P)) _ y :=
    ((((hasDerivAt_id' _).fun_pow 2).fun_div ((((hasDerivAt_id' _).fun_pow 2).const_mul S).const_add P) (by positivity)).log (by positivity)).div_const (2 * P)
  rw [hder.deriv]
  field_simp
  ring

end SinteringStressOfAPorousLayer
